import Mathlib

/-!
# Diffusion-controlled growth of MSi between M₂Si and silicon

A planar layer of MSi grows by M₂Si + Si → 2 MSi, with M diffusing towards the silicon and Si towards the M₂Si. All solids have fixed composition, both interfaces are in local equilibrium, and the diffusivities dm of M and ds of Si are uniform across the layer, without cross-terms. g2, g1 and gS are the Gibbs energies per formula unit of M₂Si, MSi and Si. conc is the number of atoms of each species per volume of MSi, th the thermal energy kT, x the layer thickness and y the distance from the M₂Si/MSi interface. At constant temperature, t is the time since growth began from zero thickness, and a = (g2 + gS − 2·g1)/th. For the temperature dependence, w is the absolute temperature and en the activation energy of dm + ds divided by Boltzmann's constant; the reaction energy is kept constant.
-/

open Real

namespace DiffusionControlledGrowthOfMsiBetween

/-- If the chemical potential of M varies linearly between its equilibrium values at the two interfaces, the flux of M towards the silicon is conc·dm·(g2 + gS − 2·g1)/(th·x). -/
theorem metal_flux_from_linear_chemical_potential (g2 g1 gS conc dm th x y : ℝ) (hg2 : 0 < g2) (hg1 : 0 < g1) (hgS : 0 < gS)
    (hconc : 0 < conc) (hdm : 0 < dm) (hth : 0 < th) (hx : 0 < x) (hy : 0 < y) :
    (-(conc * dm / th)) * deriv (fun y ↦ g2 - g1 + (g1 - gS - (g2 - g1)) * y / x) y = conc * dm * (g2 + gS - 2 * g1) / (th * x) := by
  have hder : HasDerivAt (fun y ↦ g2 - g1 + (g1 - gS - (g2 - g1)) * y / x) _ y :=
    (((hasDerivAt_id' _).const_mul (g1 - gS - (g2 - g1))).div_const x).const_add (g2 - g1)
  rw [hder.deriv]
  ring

/-- If the chemical potential of Si varies linearly between its equilibrium values at the two interfaces, the flux of Si towards the M₂Si is conc·ds·(g2 + gS − 2·g1)/(th·x). -/
theorem silicon_flux_from_linear_chemical_potential (g2 g1 gS conc ds th x y : ℝ) (hg2 : 0 < g2) (hg1 : 0 < g1) (hgS : 0 < gS)
    (hconc : 0 < conc) (hds : 0 < ds) (hth : 0 < th) (hx : 0 < x) (hy : 0 < y) :
    conc * ds / th * deriv (fun y ↦ 2 * g1 - g2 + (gS - (2 * g1 - g2)) * y / x) y = conc * ds * (g2 + gS - 2 * g1) / (th * x) := by
  have hder : HasDerivAt (fun y ↦ 2 * g1 - g2 + (gS - (2 * g1 - g2)) * y / x) _ y :=
    (((hasDerivAt_id' _).const_mul (gS - (2 * g1 - g2))).div_const x).const_add (2 * g1 - g2)
  rw [hder.deriv]
  ring

/-- An MSi layer whose thickness is √(4·a·(dm + ds)·t) grows at the rate 2·a·(dm + ds) divided by that thickness. -/
theorem growth_rate_of_parabolic_thickness (dm ds a t : ℝ) (hdm : 0 < dm) (hds : 0 < ds) (ha : 0 < a) (ht : 0 < t) :
    deriv (fun t ↦ √(4 * a * (dm + ds) * t)) t = 2 * a * (dm + ds) / √(4 * a * (dm + ds) * t) := by
  have hder : HasDerivAt (fun t ↦ √(4 * a * (dm + ds) * t)) _ t :=
    ((hasDerivAt_id' _).const_mul (4 * a * (dm + ds))).sqrt (by positivity)
  rw [hder.deriv]
  ring

/-- For a time to convert a given amount of silicon that is proportional to w·exp(en/w), the derivative of its logarithm with respect to temperature is 1/w − en/w². -/
theorem log_slope_of_completion_time_in_temperature (w en : ℝ) (hw : 0 < w) (hen : 0 < en) :
    deriv (fun w ↦ log (w * exp (en / w))) w = 1 / w - en / w ^ 2 := by
  have hder : HasDerivAt (fun w ↦ log (w * exp (en / w))) _ w :=
    ((hasDerivAt_id' _).fun_mul ((hasDerivAt_const _ en).fun_div (hasDerivAt_id' _) (by positivity)).exp).log (by positivity)
  rw [hder.deriv]
  field_simp
  ring

end DiffusionControlledGrowthOfMsiBetween
